import Mathlib

/-!
# Electron counting for dangling bonds on oxide surfaces

At the surface of an oxide, each cut cation–anion bond leaves one dangling bond on each partner. A cation has Z valence electrons, shared equally among its bonds to n anion neighbours. Every bond holds two electrons, so a cation dangling bond keeps Z/n electrons and an anion dangling bond keeps 2 − Z/n. Nc and Na are the numbers of cation and anion dangling bonds per surface cell. ec and ea are the one-electron energies of a cation and an anion dangling bond. Electrons are treated as independent, and a filled dangling bond holds two of them.
-/

open Real

namespace ElectronCountingForDanglingBondsOn

/-- The number of electrons in the dangling bonds of a surface cell, minus the number that fills all its anion dangling bonds, is Z/n times the difference between the numbers of cation and anion dangling bonds. -/
theorem excess_electrons_eq_share_mul_dangling_bond_difference (Z n Nc Na : ℝ) (hZ : 0 < Z) (hn : 0 < n) (hNc : 0 < Nc) (hNa : 0 < Na) :
    Nc * Z / n + Na * (2 - Z / n) - 2 * Na = Z / n * (Nc - Na) := by
  ring

/-- For one cation and one anion dangling bond, the energy with the original electron shares minus the energy with both electrons in the anion dangling bond is Z/n times the level difference ec − ea. -/
theorem pair_transfer_energy_eq_share_mul_level_difference (Z n ec ea : ℝ) (hZ : 0 < Z) (hn : 0 < n) :
    Z / n * ec + (2 - Z / n) * ea - 2 * ea = Z / n * (ec - ea) := by
  ring

end ElectronCountingForDanglingBondsOn
